import Mathlib

/-!
# Phosphorus tail in a silicon film after phosphine shut-off

A silicon film keeps growing after its phosphine supply is shut off, and phosphorus left on the surface continues to dope it. The surface holds M·θ phosphorus atoms per area, where θ is the coverage, and the film takes up kp·θ phosphorus atoms per silicon atom. The premises are a dilute film, constant growth rate r, constant kp, first-order desorption with rate constant kd, no phosphorus supply after shut-off and no diffusion in the film.

ns is the number of silicon atoms per volume of film, and z is the thickness grown since shut-off. D = 1/(kp·ns/M + kd/r) is the decay length of the doping, the thickness over which it falls by a factor e. G = kd·M/(kp·ns·r) is the ratio of desorption to incorporation, also written p.
-/

open Real

namespace PhosphorusTailInASiliconFilm

/-- The exponential decay exp(−z/D) satisfies the balance of surface phosphorus lost to incorporation and desorption, written with grown thickness in place of time. -/
theorem exponential_tail_satisfies_reservoir_balance (z kp ns M kd r D : ℝ) (hz : 0 < z) (hkp : 0 < kp) (hns : 0 < ns) (hM : 0 < M)
    (hkd : 0 < kd) (hr : 0 < r) (eD : D = 1 / (kp * ns / M + kd / r)) :
    M * r * deriv (fun z ↦ exp ((-z) / (1 / (kp * ns / M + kd / r)))) z = (-(kp * ns * r + kd * M)) * exp ((-z) / D) := by
  subst eD
  have hder : HasDerivAt (fun z ↦ exp ((-z) / (1 / (kp * ns / M + kd / r)))) _ z :=
    ((hasDerivAt_id' _).fun_neg.div_const (1 / (kp * ns / M + kd / r))).exp
  rw [hder.deriv]
  field_simp

/-- The first-order form 1 − p equals 1/(1 + p) multiplied by 1 − p², so it is low by the fraction p². -/
theorem incorporation_limited_form_low_by_ratio_squared (p : ℝ) (hp : 0 < p) :
    1 - p = (1 - p ^ 2) / (1 + p) := by
  field_simp
  ring

/-- The local exponent of the decay length with respect to growth rate, (r/D)·dD/dr with the other parameters fixed, equals G/(1 + G). -/
theorem growth_rate_exponent_of_decay_length (kp ns M kd r D G : ℝ) (hkp : 0 < kp) (hns : 0 < ns) (hM : 0 < M) (hkd : 0 < kd)
    (hr : 0 < r) (eD : D = 1 / (kp * ns / M + kd / r)) (eG : G = kd * M / (kp * ns * r)) :
    r * deriv (fun r ↦ 1 / (kp * ns / M + kd / r)) r / D = G / (1 + G) := by
  subst eG eD
  have hder : HasDerivAt (fun r ↦ 1 / (kp * ns / M + kd / r)) _ r :=
    (hasDerivAt_const _ 1).fun_div (((hasDerivAt_const _ kd).fun_div (hasDerivAt_id' _) (by positivity)).const_add (kp * ns / M)) (by positivity)
  rw [hder.deriv]
  field_simp
  ring

end PhosphorusTailInASiliconFilm
